import Mathlib

/-!
# Radial liquid flow in the wick of a disc vapour chamber

A sealed, horizontal disc vapour chamber of radius B operates in steady state. Liquid evaporates uniformly over a central heater of radius A < B, and the vapour condenses uniformly over the whole disc, entering the wick where it condenses. M is the total evaporation rate (mass per unit time), equal to the heat load divided by the latent heat.

The inward liquid mass flow through the circle of radius r is the evaporation inside that circle minus the condensation inside it. This gives M·r²·(1/A² − 1/B²) under the heater (0 ≤ r ≤ A) and M·(1 − r²/B²) outside it (A ≤ r ≤ B). The theorems take these two expressions as given and evaluate them at the heater edge and at the rim, for positive A, B and M.
-/

open Real

namespace RadialLiquidFlowInTheWick

/-- At the heater edge r = A, the expression for the inward liquid flow under the heater equals the expression for the flow outside it, M·(1 − A²/B²). -/
theorem inward_flow_expressions_agree_at_heater_edge (A B M : ℝ) (hA : 0 < A) (hB : 0 < B) (hM : 0 < M) :
    M * A ^ 2 * (1 / A ^ 2 - 1 / B ^ 2) = M * (1 - A ^ 2 / B ^ 2) := by
  field_simp

/-- The expression for the inward liquid flow outside the heater, M·(1 − r²/B²), is zero at the rim r = B. -/
theorem inward_flow_vanishes_at_rim (B M : ℝ) (hB : 0 < B) (hM : 0 < M) :
    M * (1 - B ^ 2 / B ^ 2) = 0 := by
  field_simp
  ring

end RadialLiquidFlowInTheWick
